import Mathlib

/-!
# Neutral-impurity scattering: effective Bohr radius and momentum relaxation rate

Conduction electrons in a semiconductor are scattered elastically and independently by neutral donors at rest. Each donor is modelled as a hydrogen atom with rescaled lengths and energies: a fixed charge +es and one bound electron. The band minimum is isotropic and parabolic with effective mass ms; hb is the reduced Planck constant ħ, es the elementary charge, ep the permittivity of the crystal (relative permittivity times ε₀), and ab the effective Bohr radius of the donor.

An electron of wave number k has speed hb·k/ms. Ns is the number of neutral donors per volume. The momentum-transfer cross-section of one donor is taken as Cs·ab/k, with a dimensionless constant Cs; this is an interpolation law, used for k·ab below about 0.5. The momentum relaxation rate is the product of donor density, cross-section and speed.
-/

open Real

namespace NeutralImpurityScatteringEffectiveBohrRadius

/-- When lengths are measured in the effective Bohr radius ab = 4π·ep·hb²/(ms·es²), the kinetic energy scale hb²/(ms·ab²) equals the Coulomb energy scale es²/(4π·ep·ab). -/
theorem kinetic_scale_eq_coulomb_scale_at_effective_bohr_radius (ms hb es ep ab : ℝ) (hms : 0 < ms) (hhb : 0 < hb) (hes : 0 < es) (hep : 0 < ep)
    (eab : ab = 4 * π * ep * hb ^ 2 / (ms * es ^ 2)) :
    hb ^ 2 / (ms * ab ^ 2) = es ^ 2 / (4 * π * ep * ab) := by
  subst eab
  field_simp

/-- With the cross-section Cs·ab/k and the speed hb·k/ms, the wave number cancels from the momentum relaxation rate, which equals Cs·Ns·hb·ab/ms. -/
theorem momentum_relaxation_rate_eq_without_wave_number (ms hb es ep k Cs Ns ab : ℝ) (hms : 0 < ms) (hhb : 0 < hb) (hes : 0 < es) (hep : 0 < ep)
    (hk : 0 < k) (hCs : 0 < Cs) (hNs : 0 < Ns)
    (eab : ab = 4 * π * ep * hb ^ 2 / (ms * es ^ 2)) :
    Ns * (Cs * ab / k) * (hb * k / ms) = Cs * Ns * hb * ab / ms := by
  subst eab
  field_simp

end NeutralImpurityScatteringEffectiveBohrRadius
